import Mathlib

/-!
# Bounce time of a relay contact with constant restitution

A relay's moving contact first hits the fixed contact at speed vs. A constant net force gives it a closing acceleration of magnitude a, without friction. Each impact is instantaneous and reverses the velocity, multiplying the speed by the restitution coefficient q, physically 0 < q < 1.

A time s after leaving the fixed contact at speed u, the opening is u·s − a·s²/2. Flight n = 1, 2, … starts at speed vs·qⁿ and lasts τₙ = 2·vs·qⁿ/a. These durations sum to the total bounce time T = 2·vs·q/(a·(1 − q)), counted from first touch. The impulses of all impacts, including the first, sum to vs·(1 + q)/(1 − q) per unit moving mass. The theorems take these expressions as given. Ts is a prescribed settling time.
-/

open Real

namespace BounceTimeOfARelayContact

/-- At s = 2u/a the terms u·s and a·s²/2 are equal, so the opening is zero. -/
theorem opening_vanishes_at_flight_time (u a : ℝ) (hu : 0 < u) (ha : 0 < a) :
    u * (2 * u / a) = a * (2 * u / a) ^ 2 / 2 := by
  field_simp

/-- At s = 2u/a the derivative of the opening with respect to time is −u: the contact returns at its launch speed. -/
theorem return_velocity_eq_neg_launch_speed (u a : ℝ) (hu : 0 < u) (ha : 0 < a) :
    deriv (fun s ↦ u * s - a * s ^ 2 / 2) (2 * u / a) = -u := by
  have hder : HasDerivAt (fun s ↦ u * s - a * s ^ 2 / 2) _ (2 * u / a) :=
    ((hasDerivAt_id' _).const_mul u).fun_sub ((((hasDerivAt_id' _).fun_pow 2).const_mul a).div_const 2)
  rw [hder.deriv]
  grind

/-- Halfway through a flight, at s = u/a, the opening is u²/(2a). -/
theorem opening_at_mid_flight (u a : ℝ) (hu : 0 < u) (ha : 0 < a) :
    u * (u / a) - a * (u / a) ^ 2 / 2 = u ^ 2 / (2 * a) := by
  field_simp
  ring

/-- For the restitution coefficient q = a·Ts/(2·vs + a·Ts), the expression for the total bounce time equals Ts. -/
theorem restitution_for_prescribed_settling_time (a vs Ts : ℝ) (ha : 0 < a) (hvs : 0 < vs) (hTs : 0 < Ts)
    (hne : a * (1 - a * Ts / (2 * vs + a * Ts)) ≠ 0) :
    2 * vs * (a * Ts / (2 * vs + a * Ts)) / (a * (1 - a * Ts / (2 * vs + a * Ts))) = Ts := by
  field_simp
  ring

/-- If the first two flight durations τ₁ = 2·vs·q/a and τ₂ = 2·vs·q²/a differ, then τ₁²/(τ₁ − τ₂) equals the expression for the total bounce time. -/
theorem bounce_time_from_first_two_flights (a vs q : ℝ) (ha : 0 < a) (hvs : 0 < vs) (hq : 0 < q)
    (hne : 2 * vs * q / a - 2 * vs * q ^ 2 / a ≠ 0) (hne1 : a * (1 - q) ≠ 0) :
    (2 * vs * q / a) ^ 2 / (2 * vs * q / a - 2 * vs * q ^ 2 / a) = 2 * vs * q / (a * (1 - q)) := by
  field_simp

/-- The time given by the momentum balance, namely the summed impact impulse per unit mass less vs, all divided by a, equals the expression 2·vs·q/(a·(1 − q)) for the total bounce time. -/
theorem momentum_balance_time_eq_bounce_time (a vs q : ℝ) (ha : 0 < a) (hvs : 0 < vs) (hq : 0 < q) (hne : 1 - q ≠ 0)
    (hne1 : a * (1 - q) ≠ 0) :
    vs * ((1 + q) / (1 - q) - 1) / a = 2 * vs * q / (a * (1 - q)) := by
  field_simp
  ring

end BounceTimeOfARelayContact
